import Mathlib

/-!
# Enthalpy errors from a thermally expanding Knudsen orifice

The vapour pressure of liquid gallium is found from the mass loss of a Knudsen cell, with a fixed orifice area entered in the evaluation. The vapour is monatomic and ideal, the flow through the orifice is molecular, and the orifice area is the only source of error. The lid expands isotropically with the constant linear expansion coefficient a, referred to the length at the temperature th. At temperature T the equilibrium constant is then measured too large by the factor f = q(1 + a(T − th))², where q is the ratio of the true orifice area at th to the area entered. The gas constant is g. The resulting shift of the third-law enthalpy is u3 = −gT ln f. The shift of the second-law enthalpy is −g times the slope of ln f against 1/T. Ta and Tb are the temperatures of two runs.
-/

open Real

namespace EnthalpyErrorsFromAThermallyExpanding

/-- The tangent at T to the curve of third-law enthalpy shift against temperature has the intercept 2agT²/(1 + a(T − th)) at zero temperature. -/
theorem third_law_shift_tangent_intercept (g T q a th u3 : ℝ) (hg : 0 < g) (hT : 0 < T) (hq : 0 < q) (ha : 0 < a) (hth : 0 < th)
    (hne : 1 + a * (T - th) ≠ 0) (eu3 : u3 = (-g) * T * log (q * (1 + a * (T - th)) ^ 2)) :
    u3 - T * deriv (fun T ↦ (-g) * T * log (q * (1 + a * (T - th)) ^ 2)) T = 2 * a * g * T ^ 2 / (1 + a * (T - th)) := by
  subst eu3
  have hder : HasDerivAt (fun T ↦ (-g) * T * log (q * (1 + a * (T - th)) ^ 2)) _ T :=
    ((hasDerivAt_id' _).const_mul (-g)).fun_mul (((((((hasDerivAt_id' _).sub_const th).const_mul a).const_add 1).fun_pow 2).const_mul q).log (by positivity))
  rw [hder.deriv]
  field_simp
  ring

/-- With ln f taken to first order in a, a straight line through the runs at Ta and Tb gives a second-law enthalpy shift of 2agTaTb. -/
theorem second_law_shift_from_two_runs (g a Ta Tb : ℝ) (hg : 0 < g) (ha : 0 < a) (hTa : 0 < Ta) (hTb : 0 < Tb)
    (hne : 1 / Tb - 1 / Ta ≠ 0) :
    (-g) * 2 * a * (Tb - Ta) / (1 / Tb - 1 / Ta) = 2 * a * g * Ta * Tb := by
  grind

end EnthalpyErrorsFromAThermallyExpanding
